import Mathlib

/-!
# Carbon uptake from methyl groups in InP growth

InP grows steadily from trimethylindium and phosphine and takes up carbon from adsorbed methyl groups. N is the number of group III sites per crystal volume, all filled; J and JC are the indium and carbon atoms built in per area and time. Per indium atom built in, m methyl groups arrive for the first time. Each adsorbed group is incorporated at rate kc, finally desorbs at rate kd and leaves as methane at rate kH·p, where p is the surface phosphine pressure; K = kc + kd + kH·p. Only p varies with pressure. At time t, nt methyl groups are adsorbed per area, starting from none. v is the growth speed and l a constant length. With saturating hydrogen donors, methane removal has rate ks·x/(1 + x) instead, where x is proportional to p, and ka = kc + kd.
-/

open Real

namespace CarbonUptakeFromMethylGroupsIn

/-- If carbon sits on indium sites, so that the layer grows at speed (J + JC)/N, its concentration is N·R/(1 + R) with R = JC/J. -/
theorem carbon_concentration_on_indium_sites (N J JC : ℝ) (hN : 0 < N) (hJ : 0 < J) (hJC : 0 < JC) :
    JC / ((J + JC) / N) = N * (JC / J) / (1 + JC / J) := by
  field_simp

/-- The methyl density nt = (m·J/K)·(1 − exp(−K·t)) changes at the rate m·J − K·nt, which is arrival minus total loss. -/
theorem methyl_density_satisfies_rate_balance (t kc kd kH p m J K nt : ℝ) (ht : 0 < t) (hkc : 0 < kc) (hkd : 0 < kd) (hkH : 0 < kH)
    (hp : 0 < p) (hm : 0 < m) (hJ : 0 < J) (eK : K = kc + kd + kH * p)
    (ent : nt = m * J / K * (1 - exp ((-K) * t))) :
    deriv (fun t ↦ m * J / (kc + kd + kH * p) * (1 - exp ((-(kc + kd + kH * p)) * t))) t = m * J - K * nt := by
  subst ent eK
  have hder : HasDerivAt (fun t ↦ m * J / (kc + kd + kH * p) * (1 - exp ((-(kc + kd + kH * p)) * t))) _ t :=
    (((hasDerivAt_id' _).const_mul (-(kc + kd + kH * p))).exp.const_sub 1).const_mul (m * J / (kc + kd + kH * p))
  rw [hder.deriv]
  field_simp
  ring

/-- For carbon on phosphorus sites, a stationary methyl density and the incorporation rate kc = v/l, the carbon concentration equals m·N·v/(v + l·(kd + kH·p)). -/
theorem steady_carbon_concentration_with_burial (kd kH p m N v l : ℝ) (hkd : 0 < kd) (hkH : 0 < kH) (hp : 0 < p) (hm : 0 < m)
    (hN : 0 < N) (hv : 0 < v) (hl : 0 < l) :
    m * N * (v / l) / (v / l + kd + kH * p) = m * N * v / (v + l * (kd + kH * p)) := by
  field_simp
  ring

/-- For carbon on phosphorus sites and a stationary methyl density, the negative derivative of the logarithm of the carbon concentration with respect to ln p equals kH·p/K, the share of methyl groups that leave as methane. -/
theorem neg_log_slope_of_steady_carbon_eq_methane_share (kc kd kH p m N : ℝ) (hkc : 0 < kc) (hkd : 0 < kd) (hkH : 0 < kH) (hp : 0 < p)
    (hm : 0 < m) (hN : 0 < N) :
    (-p) * deriv (fun p ↦ log (m * N * kc / (kc + kd + kH * p))) p = kH * p / (kc + kd + kH * p) := by
  have hder : HasDerivAt (fun p ↦ log (m * N * kc / (kc + kd + kH * p))) _ p :=
    ((hasDerivAt_const _ (m * N * kc)).fun_div (((hasDerivAt_id' _).const_mul kH).const_add (kc + kd)) (by positivity)).log (by positivity)
  rw [hder.deriv]
  field_simp
  ring

/-- With saturating donors and a stationary methyl density, the concentration of carbon on phosphorus sites is proportional to (1 + x)/(ka + (ka + ks)·x). The negative derivative of the logarithm of this expression with respect to ln x is ks·x/((1 + x)·(ka + (ka + ks)·x)). -/
theorem neg_log_slope_of_steady_carbon_with_saturating_donors (x ka ks : ℝ) (hx : 0 < x) (hka : 0 < ka) (hks : 0 < ks) :
    (-x) * deriv (fun x ↦ log ((1 + x) / (ka + (ka + ks) * x))) x = ks * x / ((1 + x) * (ka + (ka + ks) * x)) := by
  have hder : HasDerivAt (fun x ↦ log ((1 + x) / (ka + (ka + ks) * x))) _ x :=
    (((hasDerivAt_id' _).const_add 1).fun_div (((hasDerivAt_id' _).const_mul (ka + ks)).const_add ka) (by positivity)).log (by positivity)
  rw [hder.deriv]
  field_simp
  ring

end CarbonUptakeFromMethylGroupsIn
